import Mathlib

/-!
# Tin–acid and lead–acid cells: reaction energy, lattice relaxation and Rydberg levels

A reversible cell with M = Sn or Pb discharges by M + MO₂ + 2H₂SO₄ → 2MSO₄ + 2H₂O, passing two electrons. Um, Uox, Usu belong to solid M, MO₂, MSO₄; Uw, Uac, US, UH to water, H₂SO₄, SO₄²⁻, H⁺; Ua, U2, U4, UO to gaseous M, M²⁺, M⁴⁺, O²⁻. They are energies in the thermochemical cycle and (electro)chemical potentials in the electrode equilibria.

In the lattice theorems, s scales the relativistic terms (α² → sα², α being the fine-structure constant). Displacing a normal coordinate by t from nonrelativistic equilibrium is assumed to add the energy C·t²/2 + s·b·t, where C is the stiffness and b the t-derivative of the relativistic perturbation's expectation value.

In the last theorem, s is instead an electron's binding energy in hartrees, kk the charge of the ion binding it, and ν = kk/√(2s) its effective quantum number.
-/

open Real

namespace TinAcidAndLeadAcidCells

/-- The energies of six steps add up to the energy of the cell reaction: subliming M, ionising it to M²⁺, separating MO₂ into gaseous ions, reducing M⁴⁺ to M²⁺, converting 2O²⁻ + 2H₂SO₄ into 2SO₄²⁻ + 2H₂O, and forming two units of solid MSO₄ from their ions. -/
theorem cycle_steps_sum_to_reaction_energy (Um Ua U2 U4 Uox Usu UO US Uw Uac : ℝ) :
    Ua - Um + (U2 - Ua) + (U4 + 2 * UO - Uox) - (U4 - U2) + (2 * US + 2 * Uw - 2 * UO - 2 * Uac) - 2 * (U2 + US - Usu) = 2 * Usu + 2 * Uw - Um - Uox - 2 * Uac := by
  ring

/-- The electron electrochemical potential given by equilibrium at the metal electrode, (Um + US − Usu)/2, minus that at the dioxide electrode, (Usu + 2Uw − Uox − 4UH − US)/2, equals minus half the Gibbs energy of the cell reaction, with the acid counted as 2H⁺ + SO₄²⁻. -/
theorem electrode_difference_eq_neg_half_reaction_gibbs_energy (Um Uox Usu US Uw UH : ℝ) :
    (Um + US - Usu) / 2 - (Usu + 2 * Uw - Uox - 4 * UH - US) / 2 = (-(2 * Usu + 2 * Uw - Um - Uox - 2 * (2 * UH + US))) / 2 := by
  ring

/-- For positive s, b and C, the derivative of the elastic energy C·t²/2 with respect to t at the displacement t = −s·b/C is −s·b, the opposite of the slope of the relativistic term s·b·t. -/
theorem elastic_slope_balances_relativistic_slope (s b C : ℝ) (hs : 0 < s) (hb : 0 < b) (hC : 0 < C) :
    deriv (fun t ↦ C * t ^ 2 / 2) ((-s) * b / C) = (-s) * b := by
  have hder : HasDerivAt (fun t ↦ C * t ^ 2 / 2) _ ((-s) * b / C) :=
    (((hasDerivAt_id' _).fun_pow 2).const_mul C).div_const 2
  rw [hder.deriv]
  grind

/-- For positive s, b and C, the elastic energy and the linear relativistic term at the displacement t = −s·b/C add up to −s²b²/(2C). -/
theorem lattice_relaxation_energy_quadratic_in_relativistic_scale (s b C : ℝ) (hs : 0 < s) (hb : 0 < b) (hC : 0 < C) :
    C * ((-s) * b / C) ^ 2 / 2 + s * b * ((-s) * b / C) = (-s ^ 2) * b ^ 2 / (2 * C) := by
  field_simp
  ring

/-- For positive binding energy s and ionic charge kk, minus the derivative of the effective quantum number ν = kk/√(2s) with respect to s equals ν³/kk². -/
theorem effective_quantum_number_energy_derivative (s kk : ℝ) (hs : 0 < s) (hkk : 0 < kk) :
    -deriv (fun s ↦ kk / √(2 * s)) s = (kk / √(2 * s)) ^ 3 / kk ^ 2 := by
  have hder : HasDerivAt (fun s ↦ kk / √(2 * s)) _ s :=
    (hasDerivAt_const _ kk).fun_div (((hasDerivAt_id' _).const_mul 2).sqrt (by positivity)) (by positivity)
  rw [hder.deriv]
  field_simp
  ring

end TinAcidAndLeadAcidCells
